import Mathlib

/-!
# Tetragonal strain and the Γ₆ electron mass in a zinc-blende layer

A cubic zinc-blende layer is under tetragonal strain along z. In the eight-band model without remote bands, the conduction state S couples to the valence orbitals X, Y, Z, and the electron mass depends on the diagonal elements of (w − H)⁻¹, where H is the valence Hamiltonian at k = 0.

In the first three theorems, w is the gap from the valence top, taken before the tetragonal splitting, to the conduction edge, and q is the spin-orbit splitting. The tetragonal strain shifts Z by dd and X and Y by −dd/2.

In the last theorem, w is instead m₀/m for the unstrained electron mass m, with m₀ the free-electron mass. The strain is scaled by t, and m₀ over the mass is taken as w + t·sz along z and w + t·sx in the plane.
-/

open Real

namespace TetragonalStrainAndTheElectronMass

/-- The determinant of the two-by-two block of w − H that mixes Z with an L_z = ±1 state of opposite spin equals w(w + q) − (w + q)dd/2 − dd²/2. -/
theorem valence_block_determinant (w q dd : ℝ) (hw : 0 < w) (hq : 0 < q) :
    (w + q / 3 - dd) * (w + 2 * q / 3 + dd / 2) - 2 * q ^ 2 / 9 = w * (w + q) - (w + q) * dd / 2 - dd ^ 2 / 2 := by
  ring

/-- At dd = 0, the expression for the diagonal element of (w − H)⁻¹ for the Z orbital reduces to (2/w + 1/(w + q))/3. -/
theorem z_orbital_element_without_tetragonal_splitting (w q : ℝ) (hw : 0 < w) (hq : 0 < q) (hne : w * (w + q) - (w + q) * 0 / 2 - 0 ^ 2 / 2 ≠ 0) :
    (w + 2 * q / 3 + 0 / 2) / (w * (w + q) - (w + q) * 0 / 2 - 0 ^ 2 / 2) = (2 / w + 1 / (w + q)) / 3 := by
  field_simp
  ring

/-- At dd = 0, the expression for the diagonal element of (w − H)⁻¹ for the X orbital reduces to (2/w + 1/(w + q))/3. -/
theorem x_orbital_element_without_tetragonal_splitting (w q : ℝ) (hw : 0 < w) (hq : 0 < q) (hne : w + 0 / 2 ≠ 0)
    (hne1 : w * (w + q) - (w + q) * 0 / 2 - 0 ^ 2 / 2 ≠ 0) :
    (1 / (w + 0 / 2) + (w + q / 3 - 0) / (w * (w + q) - (w + q) * 0 / 2 - 0 ^ 2 / 2)) / 2 = (2 / w + 1 / (w + q)) / 3 := by
  field_simp
  ring

/-- The mass along z minus the in-plane mass, divided by the unstrained mass, has the derivative −(sz − sx)/w with respect to the strain scale t at t = 0. -/
theorem deriv_fractional_mass_difference_at_zero_strain (w sx sz : ℝ) (hw : 0 < w) (hne : w + 0 * sz ≠ 0) (hne1 : w + 0 * sx ≠ 0) :
    deriv (fun t ↦ w * (1 / (w + t * sz) - 1 / (w + t * sx))) 0 = (-(sz - sx)) / w := by
  have hder : HasDerivAt (fun t ↦ w * (1 / (w + t * sz) - 1 / (w + t * sx))) _ 0 :=
    (((hasDerivAt_const _ 1).fun_div (((hasDerivAt_id' _).mul_const sz).const_add w) (by positivity)).fun_sub ((hasDerivAt_const _ 1).fun_div (((hasDerivAt_id' _).mul_const sx).const_add w) (by positivity))).const_mul w
  rw [hder.deriv]
  field_simp
  ring

end TetragonalStrainAndTheElectronMass
